import Mathlib

/-!
# Dipole polarisability of a hydrogen-like Dirac ion: the κ = 1 channel

A Dirac electron in the ground state around a fixed point nucleus of charge number Z feels a weak static electric field. With α the fine-structure constant, xg = (Zα)² < 1, gam = γ = √(1 − xg), sg = 1 + γ and eta = 1 − γ. The radius r is in units of a₀/Z (a₀: Bohr radius).

The ground state's large radial component is P₀ ∝ r^γ·exp(−r). M2 and M3 are ∫P₀²r²dr and ∫P₀²r³dr, with the full spinor normalised. In the κ = 1 (p₁/₂) channel, the first-order radial equations with source rP₀·(1, −eta) have the solution P₀·(fa, ga), a factor Zα being removed from the small component. This channel contributes A1·a₀³/Z⁴ to the polarisability volume, where A1 = (2/9)∫P₀²r(fa − eta·ga)dr and 2/9 is twice the angular weight. The expressions for fa, ga, M2 and M3 are taken as premises.
-/

open Real

namespace DipolePolarisabilityOfAHydrogenLike

/-- For the quadratics fa and ga of the κ = 1 channel, the combination fa − eta·ga in the polarisability integrand equals γr + γr²/(1 + γ). -/
theorem kappa_one_response_combination_eq (r gam eta sg xg fa ga : ℝ) (hr : 0 < r) (hgam : 0 < gam) (eeta : eta = 1 - gam)
    (esg : sg = 1 + gam) (exg : xg = 1 - gam ^ 2)
    (efa : fa = xg * (2 * gam + 1) / 4 + sg * r / 2 + gam * r ^ 2 / 2)
    (ega : ga = sg * (2 * gam + 1) / 4 + r / 2 - gam * r ^ 2 / (2 * sg)) :
    fa - eta * ga = gam * r + gam * r ^ 2 / sg := by
  subst ega efa exg esg eeta
  field_simp
  ring

/-- With the given ground-state moments M2 and M3, the expression (2/9)·γ·(M2 + M3/(1 + γ)) for the scaled κ = 1 polarisability equals the closed form A1 = γ(γ + 1)(2γ + 1)(4γ + 5)/36. -/
theorem kappa_one_polarisability_closed_form_from_moments (gam A1 sg M2 M3 : ℝ) (hgam : 0 < gam)
    (eA1 : A1 = gam * (gam + 1) * (2 * gam + 1) * (4 * gam + 5) / 36) (esg : sg = 1 + gam)
    (eM2 : M2 = sg / 2 * (2 * gam + 1) * (2 * gam + 2) / 4)
    (eM3 : M3 = sg / 2 * (2 * gam + 1) * (2 * gam + 2) * (2 * gam + 3) / 8) :
    2 / 9 * gam * (M2 + M3 / sg) = A1 := by
  subst eM3 eM2 esg eA1
  field_simp
  ring

end DipolePolarisabilityOfAHydrogenLike
